import Mathlib

/-!
# Wire capacitance and film permittivity: bounds, difference formula and sum rule

A line at voltage V faces grounded metal across charge-free dielectrics of fixed geometry. Its capacitance is cq. One film has permittivity ei, raised by dq; si is ∫E² over the film divided by V², fr its share of the field energy, x = dq/ei.

Two dielectrics have permittivities p1 and p2. In a capacitor bridge with nodes 1 and 2, the capacitances per length are p1 (line–1), 2·p2 (line–2), p2 (1–2), 3·p2 (1–ground) and p1 (2–ground); Cbr is the line's total. u1, u2 are the node potentials over V, dt their equations' determinant; v1, v2 are the potentials after p2 becomes q2.

In a block model without fringe fields, with capacitance Cblk per length, a line of width wd and height ht has p1 on both sides (gap sp to ground) and below (gap dl). Above lie a p2 cap of thickness tc and p1 of thickness du, then ground.
-/

open Real

namespace WireCapacitanceAndFilmPermittivityBounds

/-- The expression that bounds the ratio of old to new capacitance is rewritten in terms of the film's energy fraction ei·si/cq and its relative permittivity rise dq/ei. -/
theorem capacitance_ratio_bound_in_terms_of_energy_fraction (cq ei si dq : ℝ) (hcq : 0 < cq) (hei : 0 < ei) (hsi : 0 < si) (hdq : 0 < dq) :
    cq * (1 / cq - (1 / ei - 1 / (ei + dq)) * ei ^ 2 * si / cq ^ 2) = (1 + (1 - ei * si / cq) * dq / ei) / (1 + dq / ei) := by
  field_simp
  ring

/-- Inverting the bound on the ratio of old to new capacitance and subtracting 1 gives fr·x/(1 + (1 − fr)·x), the lower bound on the relative capacitance change. -/
theorem relative_change_bound_from_inverted_ratio (fr x : ℝ) (hfr : 0 < fr) (hx : 0 < x) (hne : 1 + (1 - fr) * x ≠ 0) :
    (1 + x) / (1 + (1 - fr) * x) - 1 = fr * x / (1 + (1 - fr) * x) := by
  grind

/-- When p2 becomes q2, the bridge capacitance changes by q2 − p2 times a weighted sum over the affected capacitors. Each term is the product of the old and new voltages across one capacitor, relative to the line voltage. -/
theorem bridge_capacitance_difference_from_old_and_new_voltages (p1 p2 q2 dt u1 u2 Cbr v1 v2 : ℝ) (hp1 : 0 < p1) (hp2 : 0 < p2) (hq2 : 0 < q2)
    (hne : dt ≠ 0) (hne1 : (p1 + 4 * q2) * (p1 + 3 * q2) - q2 ^ 2 ≠ 0)
    (edt : dt = (p1 + 4 * p2) * (p1 + 3 * p2) - p2 ^ 2)
    (eu1 : u1 = (p1 * (p1 + 3 * p2) + 2 * p2 ^ 2) / dt)
    (eu2 : u2 = (2 * p2 * (p1 + 4 * p2) + p1 * p2) / dt)
    (eCbr : Cbr = p1 * (1 - u1) + 2 * p2 * (1 - u2))
    (ev1 : v1 = (p1 * (p1 + 3 * q2) + 2 * q2 ^ 2) / ((p1 + 4 * q2) * (p1 + 3 * q2) - q2 ^ 2))
    (ev2 : v2 = (2 * q2 * (p1 + 4 * q2) + p1 * q2) / ((p1 + 4 * q2) * (p1 + 3 * q2) - q2 ^ 2)) :
    p1 * (1 - (p1 * (p1 + 3 * q2) + 2 * q2 ^ 2) / ((p1 + 4 * q2) * (p1 + 3 * q2) - q2 ^ 2)) + 2 * q2 * (1 - (2 * q2 * (p1 + 4 * q2) + p1 * q2) / ((p1 + 4 * q2) * (p1 + 3 * q2) - q2 ^ 2)) - Cbr = (q2 - p2) * (2 * (1 - u2) * (1 - v2) + (u1 - u2) * (v1 - v2) + 3 * u1 * v1) := by
  subst ev2 ev1 eCbr eu2 eu1 edt
  grind

/-- In the block model, each permittivity times the derivative of the capacitance with respect to it, summed over both dielectrics, gives the capacitance itself. -/
theorem block_model_permittivity_sum_rule (p1 p2 wd sp ht tc du dl Cblk : ℝ) (hp1 : 0 < p1) (hp2 : 0 < p2) (hwd : 0 < wd)
    (hsp : 0 < sp) (hht : 0 < ht) (htc : 0 < tc) (hdu : 0 < du) (hdl : 0 < dl)
    (eCblk : Cblk = 2 * p1 * ht / sp + p1 * wd / dl + wd / (tc / p2 + du / p1)) :
    p1 * deriv (fun p1 ↦ 2 * p1 * ht / sp + p1 * wd / dl + wd / (tc / p2 + du / p1)) p1 + p2 * deriv (fun p2 ↦ 2 * p1 * ht / sp + p1 * wd / dl + wd / (tc / p2 + du / p1)) p2 = Cblk := by
  subst eCblk
  have hder1 : HasDerivAt (fun p1 ↦ 2 * p1 * ht / sp + p1 * wd / dl + wd / (tc / p2 + du / p1)) _ p1 :=
    (((((hasDerivAt_id' _).const_mul 2).mul_const ht).div_const sp).fun_add (((hasDerivAt_id' _).mul_const wd).div_const dl)).fun_add ((hasDerivAt_const _ wd).fun_div (((hasDerivAt_const _ du).fun_div (hasDerivAt_id' _) (by positivity)).const_add (tc / p2)) (by positivity))
  have hder2 : HasDerivAt (fun p2 ↦ 2 * p1 * ht / sp + p1 * wd / dl + wd / (tc / p2 + du / p1)) _ p2 :=
    ((hasDerivAt_const _ wd).fun_div (((hasDerivAt_const _ tc).fun_div (hasDerivAt_id' _) (by positivity)).add_const (du / p1)) (by positivity)).const_add (2 * p1 * ht / sp + p1 * wd / dl)
  rw [hder1.deriv, hder2.deriv]
  field_simp
  ring

end WireCapacitanceAndFilmPermittivityBounds
